# Positive Definiteness of a Tridiagonal Numerov Matrix from Nodeless Propagation

Let $U_1,\dots,U_n$ be real, and propagate outward from $w_0=0$, $w_1=1$ by $w_{j+1}=U_jw_j-w_{j-1}$. The symmetric tridiagonal matrix with diagonal $U_1,\dots,U_n$ and off-diagonals $-1$ is positive definite if and only if $w_2,\dots,w_{n+1}$ are all positive. The same test can be run on the ratios of successive values, which are what the renormalized Numerov method propagates.

For $\psi''=-Q\psi$ on a grid of step $h$, the Numerov scheme has this recursion with $U_j=(2+10T_j)/(1-T_j)$, $T_j=-h^2Q_j/12$ and $w_j=(1-T_j)\psi_j$, provided $T_j\neq1$; the values $w_j$ and $\psi_j$ have the same sign where $T_j<1$. The simpler three-point scheme has $U_j=2-h^2Q_j$. For one particle with $\hbar=\text{mass}=1$ and $Q_j=2(E-V_j)$, the three-point matrix is $2h^2(H-E)$, so on a finite grid with hard walls at sites $0$ and $n+1$ the test tells whether $E$ lies below the lowest eigenvalue of the discretized $H$. In the Numerov scheme $U_j$ depends nonlinearly on $E$, and the matrix is not simply a multiple of $H-E$.

## The chain and its propagated solution

The formal statements take arbitrary real $U_j$. They contain no potential, step size or discretization error, and they decide positive definiteness without counting negative eigenvalues.

```lean
import Mathlib

open Matrix

namespace RenormalizedNumerov

noncomputable section
```

The sequence `U : ℕ → ℝ` is infinite, but only $U_1,\dots,U_n$ enter the matrix and the test. The solution $w$ is defined by recursion.

```lean
/-- The outward propagated solution: `w 0 = 0`, `w 1 = 1`, and
`w (j+2) = U (j+1) * w (j+1) - w j`. -/
def w (U : ℕ → ℝ) : ℕ → ℝ
  | 0 => 0
  | 1 => 1
  | (j + 2) => U (j + 1) * w U (j + 1) - w U j
```

Matrix indices start at $0$, so index $i$ stands for site $i+1$. The function `coupling` gives the entry between sites $i+1$ and $j+1$, and `numerovMatrix` collects these entries for $i,j<n$.

```lean
/-- The coupling between lattice sites `i + 1` and `j + 1`: `U` on site, `-1` between
nearest neighbours, zero otherwise. -/
def coupling (U : ℕ → ℝ) (i j : ℕ) : ℝ :=
  if i = j then U (i + 1) else if i + 1 = j ∨ j + 1 = i then -1 else 0

/-- The tridiagonal matrix with diagonal `U 1, ..., U n` and off-diagonals `-1`. -/
def numerovMatrix (U : ℕ → ℝ) (n : ℕ) : Matrix (Fin n) (Fin n) ℝ :=
  Matrix.of fun i j => coupling U i j
```

A lattice function $f$ assigns a real amplitude $f_k$ to each site. Its energy, meaning here the value of a quadratic form and not an eigenvalue, is
$$\mathcal E_n(f)=\sum_{k=0}^{n-1}\left(U_{k+1}f_{k+1}^2-2f_kf_{k+1}\right).$$

```lean
/-- The energy of a lattice function `f` on the sites `1, ..., n`. -/
def energy (U f : ℕ → ℝ) (n : ℕ) : ℝ :=
  ∑ k ∈ Finset.range n, (U (k + 1) * f (k + 1) ^ 2 - 2 * f k * f (k + 1))
```

Two lattice functions are needed later. The first, `trial U m`, equals $w$ up to site $m+1$ and is zero beyond. The second, `padded x`, extends a vector $x$ on $n$ sites by zero.

```lean
/-- The propagated solution cut off after site `m + 1`. -/
def trial (U : ℕ → ℝ) (m : ℕ) : ℕ → ℝ := fun k => if k ≤ m + 1 then w U k else 0

/-- A vector on `n` sites as a lattice function that vanishes outside the sites `1, ..., n`. -/
def padded {n : ℕ} (x : Fin n → ℝ) : ℕ → ℝ
  | 0 => 0
  | (k + 1) => if h : k < n then x ⟨k, h⟩ else 0
```

The ratios are $r_0=U_1$ and $r_{k+1}=U_{k+2}-1/r_k$. Part (i) identifies $r_k$ with $w_{k+2}/w_{k+1}$.

```lean
/-- The renormalized Numerov ratios: `ratio 0 = U 1` and
`ratio (k+1) = U (k+2) - 1 / ratio k`. -/
def ratio (U : ℕ → ℝ) : ℕ → ℝ
  | 0 => U 1
  | (k + 1) => U (k + 2) - 1 / ratio U k
```

## (a) The recursion at a general site

Show that $w_{j+2}=U_{j+1}w_{j+1}-w_j$ for every $j\ge 0$.

This is the defining recursion with its index shifted by one, so it holds by definition.

```lean
/-- The three-term recursion of the propagated solution. -/
theorem w_step (U : ℕ → ℝ) (j : ℕ) : w U (j + 2) = U (j + 1) * w U (j + 1) - w U j := rfl
```

## (b) Symmetry of the coupling

Show that the coupling between two sites does not depend on their order.

On the diagonal there is nothing to prove. Off the diagonal, being nearest neighbours is a symmetric relation, so both orders give $-1$ or both give $0$.

```lean
/-- The coupling between two sites is symmetric. -/
theorem coupling_symm (U : ℕ → ℝ) (i j : ℕ) : coupling U i j = coupling U j i := by
  by_cases h : i = j
  · subst h; rfl
  · unfold coupling
    split_ifs <;> first | rfl | (exfalso; omega)
```

## (c) Energy of one more site

Show that $\mathcal E_{n+1}(f)=\mathcal E_n(f)+U_{n+1}f_{n+1}^2-2f_nf_{n+1}$.

The added terms are the last summand of $\mathcal E_{n+1}$.

```lean
/-- Adding one site to the chain adds its on-site energy and its coupling to the last site. -/
theorem energy_succ (U f : ℕ → ℝ) (n : ℕ) : energy U f (n + 1) =
    energy U f n + (U (n + 1) * f (n + 1) ^ 2 - 2 * f n * f (n + 1)) :=
  Finset.sum_range_succ _ _
```

## (d) The matrix form equals the energy

Let $f_0=0$, and let $A$ be the matrix on $n$ sites. Show that the vector $(f_1,\dots,f_n)$ satisfies $f^{\mathsf T}Af=\mathcal E_n(f)$.

Use induction on $n$. The empty chain gives $0=0$. A new site $n+1$ brings a diagonal term $U_{n+1}f_{n+1}^2$ and a new row and column. It couples only to site $n$, so the row and the column each contribute $-f_nf_{n+1}$. Their sum is the increment in (c). For the first site there is no neighbour, and $f_0=0$ makes the formula agree.

In the proof, `edge` computes the sum over the new column, and `double` carries out the induction on the double sum.

```lean
/-- For a lattice function with `f 0 = 0`, the quadratic form of the tridiagonal matrix at `(f 1,
..., f n)` is the energy of `f`. -/
theorem quadratic_form (U f : ℕ → ℝ) (h0 : f 0 = 0) (n : ℕ) :
    (fun i : Fin n => f (i + 1)) ⬝ᵥ (numerovMatrix U n *ᵥ fun i : Fin n => f (i + 1)) =
      energy U f n := by
  -- a new site couples only to the previous one
  have edge : ∀ n, ∑ i ∈ Finset.range n, f (i + 1) * coupling U i n = -f n := by
    intro n
    cases n with
    | zero => simp [h0]
    | succ m =>
      have hz : ∑ i ∈ Finset.range m, f (i + 1) * coupling U i (m + 1) = 0 := by
        refine Finset.sum_eq_zero fun i hi => ?_
        have hi' := Finset.mem_range.1 hi
        have hc : coupling U i (m + 1) = 0 := by
          unfold coupling
          rw [if_neg (by omega), if_neg (by omega)]
        rw [hc, mul_zero]
      have hc : coupling U m (m + 1) = -1 := by
        unfold coupling
        rw [if_neg (by omega), if_pos (Or.inl rfl)]
      rw [Finset.sum_range_succ, hz, hc]
      ring
  have double : ∀ n, ∑ i ∈ Finset.range n, ∑ j ∈ Finset.range n,
      f (i + 1) * coupling U i j * f (j + 1) = energy U f n := by
    intro n
    induction n with
    | zero => simp [energy]
    | succ n ih =>
      have h1 : ∑ i ∈ Finset.range n, f (i + 1) * coupling U i n * f (n + 1) =
          -f n * f (n + 1) := by rw [← Finset.sum_mul, edge]
      have h2 : ∑ j ∈ Finset.range n, f (n + 1) * coupling U n j * f (j + 1) =
          -f n * f (n + 1) := by
        rw [← h1]
        refine Finset.sum_congr rfl fun j _ => ?_
        rw [coupling_symm U n j]
        ring
      have h3 : coupling U n n = U (n + 1) := by simp [coupling]
      rw [energy_succ]
      simp only [Finset.sum_range_succ, Finset.sum_add_distrib]
      rw [ih, h1, h2, h3]
      ring
  rw [← double n]
  simp only [dotProduct, Matrix.mulVec, Finset.sum_range, Finset.mul_sum, numerovMatrix,
    Matrix.of_apply, mul_assoc]
```

## (e) Completing the square along the chain

Let $f_0=0$ and let $w_1,\dots,w_{n+1}$ be nonzero. Show that
$$\mathcal E_{n+1}(f)=\frac{w_{n+2}}{w_{n+1}}f_{n+1}^2+\sum_{k=0}^{n-1}\frac{w_{k+2}}{w_{k+1}}\left(f_{k+1}-\frac{w_{k+1}}{w_{k+2}}f_{k+2}\right)^2 .$$

For $n=0$ both sides are $U_1f_1^2$, since $w_2/w_1=U_1$. For the step, write $p=w_{n+1}$, $q=w_{n+2}$, $u=U_{n+2}$, $a=f_{n+1}$, $b=f_{n+2}$. The old leading term and the new site together give
$$\frac qp a^2-2ab+ub^2=\frac qp\left(a-\frac pq b\right)^2+\frac{uq-p}{q}\,b^2 .$$
By (a), $uq-p=w_{n+3}$, so the last coefficient is $w_{n+3}/w_{n+2}$, as required. The identity is `key` in the proof. The induction hypothesis is inserted by rewriting, and `linear_combination` then closes the goal with this identity.

```lean
/-- If `f 0 = 0` and the propagated solution has no zeros on the chain, the energy of `f` is a sum
of squares weighted by the ratios of successive values of the propagated solution. -/
theorem energy_eq_squares (U f : ℕ → ℝ) (h0 : f 0 = 0) (n : ℕ)
    (hw : ∀ k ≤ n, w U (k + 1) ≠ 0) :
    energy U f (n + 1) = w U (n + 2) / w U (n + 1) * f (n + 1) ^ 2 +
      ∑ k ∈ Finset.range n, w U (k + 2) / w U (k + 1) *
        (f (k + 1) - w U (k + 1) / w U (k + 2) * f (k + 2)) ^ 2 := by
  -- completing the square at one site
  have key : ∀ p q u a b : ℝ, p ≠ 0 → q ≠ 0 → q / p * a ^ 2 + (u * b ^ 2 - 2 * a * b) =
      (u * q - p) / q * b ^ 2 + q / p * (a - p / q * b) ^ 2 := by
    intro p q u a b hp hq
    field_simp
    ring
  induction n with
  | zero =>
    have h2 : w U 2 = U 1 := (w_step U 0).trans (by simp [w])
    have h1 : w U 1 = 1 := rfl
    simp [energy, h0, h1, h2]
  | succ n ih =>
    have e := ih (fun k hk => hw k (by omega))
    have k := key (w U (n + 1)) (w U (n + 2)) (U (n + 2)) (f (n + 1)) (f (n + 2))
      (hw n (by omega)) (hw (n + 1) le_rfl)
    rw [energy_succ, e, Finset.sum_range_succ, w_step U (n + 1)]
    linear_combination k
```

## (f) Non-positive energy forces a zero function

Let $f_0=0$, let $w_2,\dots,w_{n+1}$ be positive, and let $\mathcal E_n(f)\le 0$. Show that $f_1=\dots=f_n=0$.

Use induction on the chain length; the empty chain has nothing to show. On $n+1$ sites all weights in (e) are positive, so
$$0\ge\mathcal E_{n+1}(f)\ge\frac{w_{n+2}}{w_{n+1}}f_{n+1}^2 ,$$
which forces $f_{n+1}=0$. By (c) the last site then contributes nothing, hence $\mathcal E_n(f)\le 0$, and the induction hypothesis removes the remaining amplitudes. These two conclusions are `hf` and `hE'`.

```lean
/-- If the propagated solution stays positive, a lattice function with `f 0 = 0` and non-positive
energy vanishes on the whole chain. -/
theorem eq_zero_of_energy_nonpos (U f : ℕ → ℝ) (h0 : f 0 = 0) (n : ℕ)
    (hw : ∀ k < n, 0 < w U (k + 2)) (hE : energy U f n ≤ 0) : ∀ k < n, f (k + 1) = 0 := by
  induction n with
  | zero => intro k hk; omega
  | succ n ih =>
    have pos : ∀ k ≤ n + 1, 0 < w U (k + 1) := by
      intro k hk
      cases k with
      | zero => simp [w]
      | succ k => exact hw k (by omega)
    have e := energy_eq_squares U f h0 n (fun k hk => (pos k (by omega)).ne')
    have hs : 0 ≤ ∑ k ∈ Finset.range n, w U (k + 2) / w U (k + 1) *
        (f (k + 1) - w U (k + 1) / w U (k + 2) * f (k + 2)) ^ 2 := by
      refine Finset.sum_nonneg fun k hk => ?_
      have hk' := Finset.mem_range.1 hk
      exact mul_nonneg (div_nonneg (pos (k + 1) (by omega)).le (pos k (by omega)).le)
        (sq_nonneg _)
    have hr : 0 < w U (n + 2) / w U (n + 1) :=
      div_pos (pos (n + 1) le_rfl) (pos n (by omega))
    -- the last amplitude vanishes, so the last site can be removed
    have hf : f (n + 1) = 0 := by
      by_contra h
      have h' : f (n + 1) ≠ 0 := h
      have h2 : 0 < f (n + 1) ^ 2 := by positivity
      linarith [mul_pos hr h2]
    have hE' : energy U f n ≤ 0 := by
      rw [energy_succ, hf] at hE
      linarith
    intro k hk
    rcases (by omega : k < n ∨ k = n) with h | h
    · exact ih (fun k hk => hw k (by omega)) hE' k h
    · rw [h]; exact hf
```

## (g) Energy of the truncated solution

For $m<n$, show that $w$ cut off after site $m+1$ has energy $w_{m+1}w_{m+2}$.

First, $\mathcal E_N(w)=w_Nw_{N+1}$ for all $N$. Both sides vanish at $N=0$, and the step is
$$w_Nw_{N+1}+U_{N+1}w_{N+1}^2-2w_Nw_{N+1}=w_{N+1}\left(U_{N+1}w_{N+1}-w_N\right)=w_{N+1}w_{N+2}.$$
For the truncated function every term with $k\ge m+1$ contains the factor $f_{k+1}=0$. The remaining terms are those of $\mathcal E_{m+1}(w)$. The truncated function is not normalised in general; after normalisation the value of the quadratic form is $w_{m+1}w_{m+2}/\sum_{k=1}^{m+1}w_k^2$.

The telescoping step is `tel`, and `Finset.sum_subset` discards the vanishing terms.

```lean
/-- On a chain of `n > m` sites, the solution cut off after site `m + 1` has energy `w (m+1) * w
(m+2)`. -/
theorem energy_trial (U : ℕ → ℝ) {m n : ℕ} (hmn : m < n) :
    energy U (trial U m) n = w U (m + 1) * w U (m + 2) := by
  -- for the solution itself the energy telescopes
  have tel : ∀ N, energy U (w U) N = w U N * w U (N + 1) := by
    intro N
    induction N with
    | zero => simp [energy, w]
    | succ N ih =>
      rw [energy_succ, ih]
      linear_combination (-(w U (N + 1))) * w_step U N
  refine Eq.trans ?_ (tel (m + 1))
  have sub : Finset.range (m + 1) ⊆ Finset.range n := by
    intro k hk
    have hk' := Finset.mem_range.1 hk
    exact Finset.mem_range.2 (by omega)
  unfold energy trial
  refine (Finset.sum_subset sub ?_).symm.trans (Finset.sum_congr rfl ?_)
  · intro k _ hk
    have h : ¬ k + 1 ≤ m + 1 := fun h => hk (Finset.mem_range.2 (by omega))
    simp only [if_neg h]
    ring
  · intro k hk
    have hk' := Finset.mem_range.1 hk
    have h1 : k + 1 ≤ m + 1 := by omega
    have h2 : k ≤ m + 1 := by omega
    simp only [if_pos h1, if_pos h2]
```

## (h) The nodeless-propagation test

Show that the matrix is positive definite if and only if $w_2,\dots,w_{n+1}$ are all positive.

Suppose the matrix is positive definite. We have $w_1=1>0$. If $w_{m+1}>0$ with $m<n$, the truncated solution of (g) is not the zero vector, so its energy $w_{m+1}w_{m+2}$ is positive, and therefore $w_{m+2}>0$. Positivity passes from site to site up to $n+1$.

Conversely, suppose the listed values are positive. The matrix is symmetric by (b). If a vector $x$ had $x^{\mathsf T}Ax\le 0$, its extension by zero would have non-positive energy by (d), and (f) would give $x=0$. So the form is positive on every nonzero vector.

Mathlib's `PosDef` comprises both symmetry and positivity, which is why the second direction proves two things.

For $n=1$ the test reads $U_1>0$; for $n=2$ it reads $U_1>0$ and $U_1U_2>1$. For $n=0$ both sides hold trivially. Checking only the last value is not enough: $U_1=U_2=-2$ gives $w_2=-2$ and $w_3=3>0$, yet the matrix has eigenvalues $-1$ and $-3$.

```lean
/-- Nodeless-propagation test: the tridiagonal matrix is positive definite if and only if
the propagated values `w 2, ..., w (n+1)` are all positive. -/
theorem posDef_iff_nodeless (U : ℕ → ℝ) (n : ℕ) :
    (numerovMatrix U n).PosDef ↔ ∀ j ∈ Finset.Icc 2 (n + 1), 0 < w U j := by
  rw [Matrix.posDef_iff_dotProduct_mulVec]
  constructor
  · rintro ⟨-, hpos⟩
    have h : ∀ m, m ≤ n → 0 < w U (m + 1) := by
      intro m
      induction m with
      | zero => intro _; simp [w]
      | succ m ih =>
        intro hm
        have hwm := ih (by omega)
        -- test positivity on the truncated solution
        have q := quadratic_form U (trial U m) (by simp [trial, w]) n
        have ne : (fun i : Fin n => trial U m (i + 1)) ≠ 0 := by
          intro h
          have h1 : trial U m (m + 1) = 0 := congrFun h ⟨m, hm⟩
          unfold trial at h1
          rw [if_pos le_rfl] at h1
          exact hwm.ne' h1
        have p := hpos ne
        rw [star_trivial, q, energy_trial U hm] at p
        exact (mul_pos_iff_of_pos_left hwm).1 p
    intro j hj
    have hj' := Finset.mem_Icc.1 hj
    have := h (j - 1) (by omega)
    rwa [Nat.sub_add_cancel (by omega)] at this
  · intro hw
    refine ⟨Matrix.IsHermitian.ext fun i j => ?_, ?_⟩
    · rw [star_trivial]
      exact coupling_symm U j i
    · intro x hx
      have hfx : (fun i : Fin n => padded x (i + 1)) = x := by
        funext i
        simp [padded]
      have q := quadratic_form U (padded x) rfl n
      rw [hfx] at q
      rw [star_trivial, q]
      by_contra hneg
      apply hx
      funext i
      have z := eq_zero_of_energy_nonpos U (padded x) rfl n
        (fun k hk => hw (k + 2) (Finset.mem_Icc.2 ⟨by omega, by omega⟩))
        (not_lt.1 hneg) i i.2
      exact (congrFun hfx i).symm.trans z
```

## (i) Ratios from the renormalized recursion

Let $w_1,\dots,w_{k+1}$ be nonzero. Show that $r_k=w_{k+2}/w_{k+1}$.

At $k=0$ both sides are $U_1$. For the step,
$$r_{k+1}=U_{k+2}-\frac{w_{k+1}}{w_{k+2}}=\frac{U_{k+2}w_{k+2}-w_{k+1}}{w_{k+2}}=\frac{w_{k+3}}{w_{k+2}} .$$
The condition matters: with $U_1=0$ and $U_2=1$ one has $w_2=0$, and Lean's convention $1/0=0$ gives $r_1=1$ but $w_3/w_2=0$.

```lean
/-- If `w 1, ..., w (k+1)` are nonzero, the renormalized recursion yields the ratio `w (k+2) / w
(k+1)`. -/
theorem ratio_eq (U : ℕ → ℝ) (k : ℕ) (h : ∀ j ≤ k, w U (j + 1) ≠ 0) :
    ratio U k = w U (k + 2) / w U (k + 1) := by
  have key : ∀ u p q : ℝ, q ≠ 0 → u - 1 / (q / p) = (u * q - p) / q := by
    intro u p q hq
    rw [one_div_div, sub_div, mul_div_cancel_right₀ _ hq]
  induction k with
  | zero =>
    have h2 : w U 2 = U 1 := (w_step U 0).trans (by simp [w])
    have h1 : w U 1 = 1 := rfl
    simp [ratio, h1, h2]
  | succ k ih =>
    rw [w_step U (k + 1), ratio, ih (fun j hj => h j (by omega))]
    exact key _ _ _ (h (k + 1) le_rfl)
```

## (j) The test on the ratios

Show that the matrix is positive definite if and only if $r_0,\dots,r_{n-1}$ are all positive.

By (h) it suffices to compare signs. If all $w$ values are positive, (i) writes each $r_k$ as a quotient of positive numbers. Conversely, start from $w_1=1$. Once $w_1,\dots,w_{m+1}$ are known to be positive, (i) applies and $w_{m+2}=r_mw_{m+1}>0$. Since (i) needs all earlier values, the proof uses strong induction.

In a classically forbidden region $w$ can grow exponentially while the ratios stay moderate, so this form of the test avoids overflow there.

```lean
/-- Renormalized form of the test: the tridiagonal matrix is positive definite if and only if
the first `n` renormalized Numerov ratios are all positive. -/
theorem posDef_iff_ratio_pos (U : ℕ → ℝ) (n : ℕ) :
    (numerovMatrix U n).PosDef ↔ ∀ k < n, 0 < ratio U k := by
  rw [posDef_iff_nodeless]
  constructor
  · intro hw k hk
    have pos : ∀ j ≤ n, 0 < w U (j + 1) := by
      intro j hj
      cases j with
      | zero => simp [w]
      | succ j => exact hw (j + 2) (Finset.mem_Icc.2 ⟨by omega, by omega⟩)
    rw [ratio_eq U k (fun j hj => (pos j (by omega)).ne')]
    exact div_pos (pos (k + 1) (by omega)) (pos k (by omega))
  · intro hr
    -- a positive ratio carries the sign of the solution to the next site
    have pos : ∀ m, m ≤ n → 0 < w U (m + 1) := by
      intro m
      induction m using Nat.strong_induction_on with
      | _ m ih =>
        intro hm
        cases m with
        | zero => simp [w]
        | succ m =>
          have r := hr m (by omega)
          have hp := ih m (by omega) (by omega)
          rw [ratio_eq U m (fun j hj => (ih j (by omega) (by omega)).ne')] at r
          have t := mul_pos r hp
          rw [div_mul_cancel₀ _ hp.ne'] at t
          exact t
    intro j hj
    have hj' := Finset.mem_Icc.1 hj
    have := pos (j - 1) (by omega)
    rwa [Nat.sub_add_cancel (by omega)] at this

end

end RenormalizedNumerov
```

```lean
#print axioms RenormalizedNumerov.posDef_iff_nodeless
#print axioms RenormalizedNumerov.posDef_iff_ratio_pos
```

```
'RenormalizedNumerov.posDef_iff_nodeless' depends on axioms: [propext, Classical.choice, Quot.sound]
'RenormalizedNumerov.posDef_iff_ratio_pos' depends on axioms: [propext, Classical.choice, Quot.sound]
```
